# A Hermitian pencil with indefinite metric: a double root with one eigenvector, of zero norm

A Rayleigh-Ritz calculation leads to $Hc = ESc$ for the coefficient vector $c$ and energy $E$, and for linearly independent basis functions the overlap matrix $S$ is positive definite. The file shows by a fixed $2\times 2$ example what can happen when the Hamiltonian matrix $H$ and the metric $S$ are still Hermitian and $S$ is invertible but indefinite.

In Lean 4 with Mathlib:

```lean
import Mathlib

open Matrix Polynomial

namespace DefectivePencil

noncomputable section

variable {𝕜 : Type*} [RCLike 𝕜] {n : Type*} [Fintype n]

/-- The S-norm `c† S c` of a coefficient vector. -/
def sNorm (S : Matrix n n 𝕜) (c : n → 𝕜) : 𝕜 := star c ⬝ᵥ S *ᵥ c

/-- The Rayleigh quotient `c† H c / c† S c`. -/
def rayleigh (H S : Matrix n n 𝕜) (c : n → 𝕜) : 𝕜 := (star c ⬝ᵥ H *ᵥ c) / sNorm S c

/-- The secular determinant `det (H - E S)` as a polynomial in the energy `E`. -/
def secular [DecidableEq n] (H S : Matrix n n 𝕜) : 𝕜[X] :=
  (H.map C - (X : 𝕜[X]) • S.map C).det

/-- A Jordan chain of the pencil at energy `E`: `H c = E S c` and `H d = E S d + S c`. -/
def IsJordanChain (H S : Matrix n n 𝕜) (E : 𝕜) (c d : n → 𝕜) : Prop :=
  H *ᵥ c = E • S *ᵥ c ∧ H *ᵥ d = E • S *ᵥ d + S *ᵥ c

/-- The Hamiltonian matrix `H = [[0,1],[1,1]]`. -/
def ham (𝕜 : Type*) [RCLike 𝕜] : Matrix (Fin 2) (Fin 2) 𝕜 := !![0, 1; 1, 1]

/-- The metric matrix `S = [[0,1],[1,0]]`. -/
def ovl (𝕜 : Type*) [RCLike 𝕜] : Matrix (Fin 2) (Fin 2) 𝕜 := !![0, 1; 1, 0]

/-- A Hermitian matrix may act to the left in a matrix element: `x† (A y) = (A x)† y`. -/
theorem form_hermitian {A : Matrix n n 𝕜} (hA : A.IsHermitian) (x y : n → 𝕜) :
    star x ⬝ᵥ A *ᵥ y = star (A *ᵥ x) ⬝ᵥ y := by
  rw [star_mulVec, hA.eq, dotProduct_mulVec]

/-- For Hermitian `H` and `S` in any dimension, the first vector of a Jordan chain has zero
S-norm. -/
theorem jordan_chain_sNorm_zero {H S : Matrix n n 𝕜} (hH : H.IsHermitian)
    (hS : S.IsHermitian) {E : 𝕜} {c d : n → 𝕜} (h : IsJordanChain H S E c d) :
    sNorm S c = 0 := by
  obtain ⟨h1, h2⟩ := h
  -- let H act to the left on the eigenvector
  have key : ∀ y, star c ⬝ᵥ H *ᵥ y = star E * (star c ⬝ᵥ S *ᵥ y) := by
    intro y
    rw [form_hermitian hH c y, h1, star_smul, smul_dotProduct, smul_eq_mul,
      form_hermitian hS c y]
  have a := key c
  rw [h1, dotProduct_smul, smul_eq_mul] at a
  have b := key d
  rw [h2, dotProduct_add, dotProduct_smul, smul_eq_mul] at b
  unfold sNorm
  by_cases hE : E = star E
  · -- real energy: project the second chain equation on c
    rw [← hE] at b
    linear_combination b
  · -- non-real energy: the eigenvalue equation alone suffices
    have h0 : (E - star E) * (star c ⬝ᵥ S *ᵥ c) = 0 := by linear_combination a
    exact (mul_eq_zero.mp h0).resolve_left (sub_ne_zero.mpr hE)

/-- For Hermitian `H` and positive definite Hermitian `S`, a Jordan chain can only start at
the zero vector. -/
theorem jordan_chain_trivial_of_definite {H S : Matrix n n 𝕜} (hH : H.IsHermitian)
    (hS : S.IsHermitian) (hpos : ∀ x, x ≠ 0 → 0 < RCLike.re (sNorm S x))
    {E : 𝕜} {c d : n → 𝕜} (h : IsJordanChain H S E c d) : c = 0 := by
  by_contra hc
  have h0 := hpos c hc
  rw [jordan_chain_sNorm_zero hH hS h] at h0
  simp at h0

/-- Action of the two matrices, with components numbered from 0: `H c = (c₁, c₀ + c₁)` and `S c =
(c₁, c₀)`. -/
theorem pencil_mulVec (c : Fin 2 → 𝕜) :
    ham 𝕜 *ᵥ c = ![c 1, c 0 + c 1] ∧ ovl 𝕜 *ᵥ c = ![c 1, c 0] := by
  constructor <;> ext i <;> fin_cases i <;>
    simp [ham, ovl, Matrix.mulVec, dotProduct, Fin.sum_univ_two]

/-- The secular determinant is `-(E - 1)²`, as a polynomial and for each value of `E`. -/
theorem secular_eq :
    secular (ham 𝕜) (ovl 𝕜) = -(X - C 1) ^ 2 ∧
      ∀ E : 𝕜, (ham 𝕜 - E • ovl 𝕜).det = -(E - 1) ^ 2 := by
  constructor
  · simp [secular, Matrix.det_fin_two, ham, ovl]
    ring
  · intro E
    simp [Matrix.det_fin_two, ham, ovl]
    ring

/-- `H c = E S c` holds exactly when `c = 0`, or `E = 1` and `c` is a multiple of `(1,0)`. -/
theorem eigen_iff (E : 𝕜) (c : Fin 2 → 𝕜) :
    ham 𝕜 *ᵥ c = E • ovl 𝕜 *ᵥ c ↔ c = 0 ∨ (E = 1 ∧ ∃ t : 𝕜, c = t • ![1, 0]) := by
  rw [(pencil_mulVec c).1, (pencil_mulVec c).2]
  constructor
  · intro h
    have h0 : c 1 = E * c 1 := by
      exact congrFun h 0
    have h1 : c 0 + c 1 = E * c 0 := by
      exact congrFun h 1
    by_cases hE : E = 1
    · have hc : c 1 = 0 := by linear_combination h1 + c 0 * hE
      refine Or.inr ⟨hE, c 0, ?_⟩
      ext i
      fin_cases i <;> simp [hc]
    · have hE' : E - 1 ≠ 0 := sub_ne_zero.mpr hE
      have e1 : (E - 1) * c 1 = 0 := by linear_combination -h0
      have hc1 : c 1 = 0 := (mul_eq_zero.mp e1).resolve_left hE'
      have e0 : (E - 1) * c 0 = 0 := by linear_combination hc1 - h1
      have hc0 : c 0 = 0 := (mul_eq_zero.mp e0).resolve_left hE'
      left
      ext i
      fin_cases i <;> simp [hc0, hc1]
  · rintro (rfl | ⟨rfl, t, rfl⟩) <;> ext i <;> fin_cases i <;> simp

/-- `H` and `S` are Hermitian and `(1,0)`, `(0,1)` form a Jordan chain at `E = 1`. -/
theorem jordan_chain_witness :
    (ham 𝕜).IsHermitian ∧ (ovl 𝕜).IsHermitian ∧
      IsJordanChain (ham 𝕜) (ovl 𝕜) 1 ![1, 0] ![0, 1] := by
  refine ⟨Matrix.IsHermitian.ext fun i j => ?_, Matrix.IsHermitian.ext fun i j => ?_, ?_, ?_⟩
  · fin_cases i <;> fin_cases j <;> simp [ham]
  · fin_cases i <;> fin_cases j <;> simp [ovl]
  · rw [(pencil_mulVec _).1, (pencil_mulVec _).2]
    ext i
    fin_cases i <;> simp
  · rw [(pencil_mulVec _).1, (pencil_mulVec ![0, 1]).2, (pencil_mulVec ![1, 0]).2]
    ext i
    fin_cases i <;> simp

/-- `H` and `S` are Hermitian, `det S = -1` and `E = 1` is a double root of the secular
determinant, yet `H c = S c` is solved only by the multiples of `(1,0)`, which has zero
S-norm. -/
theorem defective_pencil :
    (ham 𝕜).IsHermitian ∧ (ovl 𝕜).IsHermitian ∧ (ovl 𝕜).det = -1 ∧
      (secular (ham 𝕜) (ovl 𝕜)).rootMultiplicity 1 = 2 ∧
      (∀ c : Fin 2 → 𝕜, ham 𝕜 *ᵥ c = ovl 𝕜 *ᵥ c ↔ ∃ t : 𝕜, c = t • ![1, 0]) ∧
      sNorm (ovl 𝕜) ![1, 0] = 0 := by
  obtain ⟨hH, hS, hJ⟩ := jordan_chain_witness (𝕜 := 𝕜)
  refine ⟨hH, hS, by simp [ovl, Matrix.det_fin_two], ?_, fun c => ?_,
    jordan_chain_sNorm_zero hH hS hJ⟩
  · have e : -(X - C (1 : 𝕜)) ^ 2 = C (-1) * (X - C 1) ^ 2 := by
      rw [C_neg, C_1]; ring
    have hne : C (-1 : 𝕜) * (X - C (1 : 𝕜)) ^ 2 ≠ 0 :=
      mul_ne_zero (C_ne_zero.mpr (neg_ne_zero.mpr one_ne_zero))
        (pow_ne_zero 2 (X_sub_C_ne_zero 1))
    rw [secular_eq.1, e, rootMultiplicity_mul hne, rootMultiplicity_C,
      rootMultiplicity_X_sub_C_pow]
  · have h := eigen_iff 1 c
    rw [one_smul] at h
    rw [h]
    constructor
    · rintro (h0 | ⟨_, h1⟩)
      · exact ⟨0, by rw [h0, zero_smul]⟩
      · exact h1
    · exact fun h1 => Or.inr ⟨rfl, h1⟩

/-- No invertible change of basis `U` makes both `U† H U` and `U† S U` diagonal. -/
theorem not_simultaneously_diagonal (U : Matrix (Fin 2) (Fin 2) 𝕜) (hU : U.det ≠ 0) :
    ¬ ((Uᴴ * ham 𝕜 * U).IsDiag ∧ (Uᴴ * ovl 𝕜 * U).IsDiag) := by
  rintro ⟨dH, dS⟩
  have eH : (Uᴴ * ham 𝕜 * U) 0 1 =
      star (U 0 0) * U 1 1 + star (U 1 0) * U 0 1 + star (U 1 0) * U 1 1 := by
    simp [ham, Matrix.mul_apply, Fin.sum_univ_two]
    ring
  have eS : (Uᴴ * ovl 𝕜 * U) 0 1 = star (U 0 0) * U 1 1 + star (U 1 0) * U 0 1 := by
    simp [ovl, Matrix.mul_apply, Fin.sum_univ_two]
    ring
  have zH : (Uᴴ * ham 𝕜 * U) 0 1 = 0 := dH (by decide)
  have zS : (Uᴴ * ovl 𝕜 * U) 0 1 = 0 := dS (by decide)
  rw [eH] at zH
  rw [eS] at zS
  -- the off-diagonal element of U† (H - S) U vanishes
  have z : star (U 1 0) * U 1 1 = 0 := by linear_combination zH - zS
  apply hU
  rw [Matrix.det_fin_two]
  rcases mul_eq_zero.mp z with h | h
  · rw [h, zero_mul, add_zero] at zS
    rw [star_eq_zero.mp h]
    rcases mul_eq_zero.mp zS with g | g
    · rw [star_eq_zero.mp g]; ring
    · rw [g]; ring
  · rw [h, mul_zero, zero_add] at zS
    rw [h]
    rcases mul_eq_zero.mp zS with g | g
    · rw [star_eq_zero.mp g]; ring
    · rw [g]; ring

/-- On real vectors the Rayleigh quotient takes exactly the values `r > 1` where the S-norm
is positive and exactly the values `r < 1` where it is negative. -/
theorem rayleigh_range (r : ℝ) :
    ((∃ c, 0 < sNorm (ovl ℝ) c ∧ rayleigh (ham ℝ) (ovl ℝ) c = r) ↔ 1 < r) ∧
      ((∃ c, sNorm (ovl ℝ) c < 0 ∧ rayleigh (ham ℝ) (ovl ℝ) c = r) ↔ r < 1) := by
  have hN : ∀ c : Fin 2 → ℝ, sNorm (ovl ℝ) c = 2 * c 0 * c 1 := by
    intro c
    rw [sNorm, (pencil_mulVec c).2]
    simp [dotProduct, Fin.sum_univ_two] <;> ring
  have hH : ∀ c : Fin 2 → ℝ, star c ⬝ᵥ ham ℝ *ᵥ c = 2 * c 0 * c 1 + c 1 ^ 2 := by
    intro c
    rw [(pencil_mulVec c).1]
    simp [dotProduct, Fin.sum_univ_two] <;> ring
  have hy : ∀ x y : ℝ, 2 * x * y ≠ 0 → 0 < y ^ 2 := fun x y h =>
    sq_pos_of_ne_zero' y (right_ne_zero_of_mul h)
  -- the trial vector (1, 2 (r - 1)) has quotient r
  have hr : r ≠ 1 → (2 * 1 * (2 * (r - 1)) + (2 * (r - 1)) ^ 2) / (2 * 1 * (2 * (r - 1))) = r := by
    intro h
    rw [div_eq_iff (mul_ne_zero (by norm_num) (mul_ne_zero two_ne_zero (sub_ne_zero.mpr h)))]
    ring
  simp only [rayleigh, hH, hN]
  refine ⟨⟨?_, fun h => ⟨![1, 2 * (r - 1)], ?_, hr h.ne'⟩⟩,
    ⟨?_, fun h => ⟨![1, 2 * (r - 1)], ?_, hr h.ne⟩⟩⟩
  · rintro ⟨c, hc, rfl⟩
    have := div_pos (hy _ _ hc.ne') hc
    rw [add_div, div_self hc.ne']
    linarith
  · show 0 < 2 * 1 * (2 * (r - 1))
    linarith
  · rintro ⟨c, hc, rfl⟩
    have := div_neg_of_pos_of_neg (hy _ _ hc.ne) hc
    rw [add_div, div_self hc.ne]
    linarith
  · show 2 * 1 * (2 * (r - 1)) < 0
    linarith
where
  sq_pos_of_ne_zero' (y : ℝ) (h : y ≠ 0) : 0 < y ^ 2 := by positivity

end

end DefectivePencil
```

```lean
#print axioms DefectivePencil.jordan_chain_trivial_of_definite
#print axioms DefectivePencil.defective_pencil
#print axioms DefectivePencil.not_simultaneously_diagonal
#print axioms DefectivePencil.rayleigh_range
```

```
'DefectivePencil.jordan_chain_trivial_of_definite' depends on axioms: [propext, Classical.choice, Quot.sound]
'DefectivePencil.defective_pencil' depends on axioms: [propext, Classical.choice, Quot.sound]
'DefectivePencil.not_simultaneously_diagonal' depends on axioms: [propext, Classical.choice, Quot.sound]
'DefectivePencil.rayleigh_range' depends on axioms: [propext, Classical.choice, Quot.sound]
```

## The matrices and their single eigenvector

The scalars `𝕜` are real or complex (`RCLike`), `star` is complex conjugation, and components are numbered $0, 1$ as in the code. The matrices `ham` and `ovl` are
$$H = \begin{pmatrix}0&1\\1&1\end{pmatrix},\qquad S = \begin{pmatrix}0&1\\1&0\end{pmatrix},\qquad \det S = -1.$$
They are postulated, not computed from basis functions: $S$ stands for a metric whose S-norm `sNorm`, the quadratic form $c^\dagger S c$ without a square root, takes both signs. Such metrics occur in linear-response equations of the random-phase type, of which this two-dimensional pencil without parameters illustrates only the algebra.

The secular determinant is
$$\det(H - ES) = 0\cdot 1 - (1-E)^2 = -(E-1)^2,$$
since $H - ES$ has diagonal $(0, 1)$ and both off-diagonal elements $1-E$. The theorem `secular_eq` gives this for each $E$ and for `secular`, the determinant as a polynomial in `X`; the polynomial is what lets `rootMultiplicity 1 = 2` express a double root.

By `pencil_mulVec`, $Hc = (c_1, c_0 + c_1)$ and $Sc = (c_1, c_0)$, so $Hc = ESc$ reads
$$c_1 = E c_1,\qquad c_0 + c_1 = E c_0.$$
For $E = 1$ the second equation gives $c_1 = 0$ and $c_0$ is free. For $E \neq 1$ the first gives $c_1 = 0$, and then $(E-1)c_0 = 0$ gives $c = 0$. `eigen_iff` makes this split with `by_cases hE : E = 1`, and its `linear_combination` steps are these rearrangements.

The main theorem `defective_pencil` collects the results: both matrices are Hermitian, $\det S = -1$, the root $E = 1$ has multiplicity 2, the solutions of $Hc = Sc$ are exactly $t\,(1,0)$ with $t$ a scalar, and $(1,0)$ has S-norm zero, so it cannot be S-normalised. For the multiplicity, the proof writes the polynomial as `C (-1) * (X - C 1) ^ 2` and adds the multiplicities $0$ and $2$ of the factors.

## Why the head of a Jordan chain has zero norm

`IsJordanChain H S E c d` means $Hc = ESc$ and $Hd = ESd + Sc$ for a second vector $d$; it allows $c = 0$. Let $H$ and $S$ be Hermitian of any finite size. For every vector $y$,
$$c^\dagger H y = (Hc)^\dagger y = E^* (Sc)^\dagger y = E^*\, c^\dagger S y.$$
This is `key` in `jordan_chain_sNorm_zero`, with `form_hermitian` moving each matrix across the product. With $y = c$ it gives $(E - E^*)\,c^\dagger S c = 0$, and with $y = d$,
$$E^*\, c^\dagger S d = E\, c^\dagger S d + c^\dagger S c.$$
If $E = E^*$, the second relation leaves $c^\dagger S c = 0$; otherwise the first does. The energy is therefore not assumed real.

In `jordan_chain_trivial_of_definite` the hypothesis `hpos`, a positive real part of $x^\dagger S x$ for every $x \neq 0$, is what the overlap matrix of linearly independent basis functions satisfies. It contradicts a zero norm unless $c = 0$. The theorem excludes nontrivial chains; it does not construct an eigenbasis or prove a variational bound.

In the example, $c = (1,0)$ and $d = (0,1)$ give $Hc = Sc = (0,1)$ and $Hd = (1,1) = (1,0) + (0,1) = Sd + Sc$. This is `jordan_chain_witness`, from which `defective_pencil` obtains the zero norm through the general theorem.

## No basis diagonalises both matrices

A change of basis $U$ takes the pair to $U^\dagger H U$ and $U^\dagger S U$. The $(0,1)$ elements are
$$(U^\dagger S U)_{01} = U_{00}^* U_{11} + U_{10}^* U_{01},\qquad (U^\dagger H U)_{01} = (U^\dagger S U)_{01} + U_{10}^* U_{11}.$$
If both vanish, $U_{10}^* U_{11} = 0$, which is `z`. If $U_{10} = 0$, the first element gives $U_{00}^* U_{11} = 0$; if $U_{11} = 0$, it gives $U_{10}^* U_{01} = 0$. Either way $\det U = U_{00}U_{11} - U_{01}U_{10} = 0$. The four `rcases` branches of `not_simultaneously_diagonal` are these cases, each contradicting `hU`. The matrix $U$ is only required to be invertible, not unitary.

## Values of the Rayleigh quotient

The last theorem is for real vectors only. There $c^T S c = 2c_0c_1$ and $c^T H c = 2c_0c_1 + c_1^2$ (`hN` and `hH`), so `rayleigh` equals
$$R(c) = 1 + \frac{c_1^2}{2c_0c_1}\qquad (c_0c_1 \neq 0).$$
The numerator $c_1^2$ is positive (`hy`), so $R - 1$ has the sign of the S-norm. Conversely, for real $r \neq 1$ the vector $(1, 2(r-1))$ has S-norm $4(r-1)$ and $R = 1 + 4(r-1)^2/(4(r-1)) = r$, which is `hr`; divided by $2\sqrt{|r-1|}$ it has S-norm $\pm 1$ and the same quotient. Hence `rayleigh_range`: the values are exactly $r > 1$ on vectors of positive S-norm and exactly $r < 1$ on vectors of negative S-norm. Both conditions exclude a zero denominator. On the positive vectors the root $E = 1$ is an infimum that no trial vector attains, and on the negative ones the quotient is unbounded below, so minimising over all vectors of nonzero S-norm yields no energy.
